import Mathlib

/-!
# Delay of a wire with equal repeaters

A uniform wire of length Ls, with resistance rs and capacitance cs per unit length, is driven by ns equal repeaters of size ss, each driving a segment of length Ls/ns that ends in a load equal to one repeater input. A repeater has drive resistance Rs/ss, input capacitance ss·Cs and output capacitance ps·ss·Cs. The delay of a segment is taken as a sum of resistance–capacitance products, with weight q1 for lumped and q2 for distributed ones. Tsym is the total delay.

Relative to the fastest design, with size s₀ and number n₀, a = ln(s₀/ss) and b = ln(n₀/ns) are the logarithmic reductions in size and number. G = √(q2(1 + ps)/q1) is the ratio of the number-dependent to the size-dependent part of the delay in the fastest design.
-/

open Real

namespace DelayOfAWireWithEqual

/-- The delay of one segment times the number of segments equals the total delay written as four terms, two depending on the repeater number alone and two on the repeater size alone. -/
theorem segment_delays_sum_to_total_delay (Rs Cs rs cs Ls ps ns ss q1 q2 Tsym : ℝ) (hRs : 0 < Rs) (hCs : 0 < Cs) (hrs : 0 < rs)
    (hcs : 0 < cs) (hLs : 0 < Ls) (hps : 0 < ps) (hns : 0 < ns) (hss : 0 < ss) (hq1 : 0 < q1)
    (hq2 : 0 < q2)
    (eTsym : Tsym = q1 * Rs * Cs * (1 + ps) * ns + q2 * rs * cs * Ls ^ 2 / ns + q1 * Rs * cs * Ls / ss + q1 * rs * Cs * Ls * ss) :
    ns * (q1 * Rs / ss * ((1 + ps) * ss * Cs + cs * Ls / ns) + q1 * rs * Ls / ns * ss * Cs + q2 * rs * cs * (Ls / ns) ^ 2) = Tsym := by
  subst eTsym
  field_simp
  ring

/-- The weighted sum of squares a² + G·b² of the logarithmic reductions in size and number, multiplied by 1 + 1/G, equals the square of their sum a + b plus the term (a − G·b)²/G. -/
theorem weighted_squares_of_log_reductions_identity (a b G : ℝ) (ha : 0 < a) (hb : 0 < b) (hG : 0 < G) :
    (1 + 1 / G) * (a ^ 2 + G * b ^ 2) = (a + b) ^ 2 + (a - G * b) ^ 2 / G := by
  field_simp
  ring

end DelayOfAWireWithEqual
